import Mathlib

/-!
# Speed of the saturation front in a HfCl₄ pulse

Dilute HfCl₄ in a carrier gas flows through a wide, flat channel whose floor and lid bind it irreversibly until saturated. The model assumes plug flow, a sharp front, initially unreacted walls and a gas speed unchanged by uptake. Behind the front the walls are saturated and the gas has its inlet concentration; ahead of it the gas holds no HfCl₄.

us is the gas speed, gc the number density of HfCl₄ at the inlet, dn the number of molecules bound per wall area at saturation, hg the gap between floor and lid, and sa the reactive wall area per gas volume. The HfCl₄ balance gives the front speed vf = us·gc/(gc + sa·dn), taken here as a premise. The ratio rs = gc/(sa·dn) compares HfCl₄ in the gas with HfCl₄ on the walls behind the front. Both vf and rs refer to the original conditions, before any change.
-/

open Real

namespace SpeedOfTheSaturationFrontIn

/-- For two reactive walls, with 2/hg as the wall area per gas volume, the front speed equals the HfCl₄ supply per channel width, us·hg·gc, divided by the amount needed per floor area, hg·gc + 2·dn. -/
theorem front_speed_eq_supply_div_amount_needed (us gc dn hg : ℝ) (hus : 0 < us) (hgc : 0 < gc) (hdn : 0 < dn) (hhg : 0 < hg) :
    us * gc / (gc + 2 / hg * dn) = us * hg * gc / (hg * gc + 2 * dn) := by
  field_simp

/-- Doubling the inlet density of HfCl₄ at fixed gas speed multiplies the front speed by 2(1 + rs)/(1 + 2·rs). -/
theorem front_speed_ratio_of_doubled_inlet_density (us gc sa dn rs vf : ℝ) (hus : 0 < us) (hgc : 0 < gc) (hsa : 0 < sa) (hdn : 0 < dn)
    (ers : rs = gc / (sa * dn)) (evf : vf = us * gc / (gc + sa * dn)) :
    us * (2 * gc) / (2 * gc + sa * dn) / vf = 2 * (1 + rs) / (1 + 2 * rs) := by
  subst evf ers
  field_simp
  ring

/-- Doubling the number of molecules bound per wall area at saturation multiplies the front speed by (1 + rs)/(2 + rs). -/
theorem front_speed_ratio_of_doubled_wall_capacity (us gc sa dn rs vf : ℝ) (hus : 0 < us) (hgc : 0 < gc) (hsa : 0 < sa) (hdn : 0 < dn)
    (ers : rs = gc / (sa * dn)) (evf : vf = us * gc / (gc + sa * dn)) :
    us * gc / (gc + sa * (2 * dn)) / vf = (1 + rs) / (2 + rs) := by
  subst evf ers
  field_simp
  ring

/-- Doubling the gap at fixed volumetric flow and channel width, which halves both the gas speed and the wall area per gas volume, multiplies the front speed by (1 + rs)/(1 + 2·rs). -/
theorem front_speed_ratio_of_doubled_gap_at_fixed_flow (us gc sa dn rs vf : ℝ) (hus : 0 < us) (hgc : 0 < gc) (hsa : 0 < sa) (hdn : 0 < dn)
    (ers : rs = gc / (sa * dn)) (evf : vf = us * gc / (gc + sa * dn)) :
    us / 2 * gc / (gc + sa / 2 * dn) / vf = (1 + rs) / (1 + 2 * rs) := by
  subst evf ers
  field_simp
  ring

/-- Doubling the pressure at fixed molar flow, temperature and HfCl₄ mole fraction, which halves the gas speed and doubles the inlet density of HfCl₄, multiplies the front speed by (1 + rs)/(1 + 2·rs). -/
theorem front_speed_ratio_of_doubled_pressure_at_fixed_molar_flow (us gc sa dn rs vf : ℝ) (hus : 0 < us) (hgc : 0 < gc) (hsa : 0 < sa) (hdn : 0 < dn)
    (ers : rs = gc / (sa * dn)) (evf : vf = us * gc / (gc + sa * dn)) :
    us / 2 * (2 * gc) / (2 * gc + sa * dn) / vf = (1 + rs) / (1 + 2 * rs) := by
  subst evf ers
  field_simp
  ring

end SpeedOfTheSaturationFrontIn
